import Mathlib

/-!
# Photoelastic Response and Brillouin Frequency Shift in a Liquid

A sound wave in a transparent, isotropic liquid changes the permittivity seen by light polarised perpendicular to the sound's direction of travel. The undisturbed refractive index is nn, the longitudinal strain is st, and the photoelastic coefficient is pe, taken as positive. The inverse relative permittivity is linear in the strain: 1/nn² + pe·st.

A pump wave of angular frequency w2 and a counterpropagating Stokes wave of lower frequency drive a travelling density grating. The pump angular frequency minus the Stokes angular frequency is os at resonance, where it equals the sound speed times the grating wavenumber. The ratio b is nn times the sound speed divided by the speed of light in vacuum. Dispersion between the two optical frequencies is neglected.
-/

open Real

namespace PhotoelasticResponseAndBrillouinFrequencyShift

/-- At zero strain, the derivative of the relative permittivity with respect to the longitudinal strain is −nn⁴·pe. -/
theorem deriv_permittivity_at_zero_strain (nn pe : ℝ) (hnn : 0 < nn) (hpe : 0 < pe) (hne : 1 / nn ^ 2 + pe * 0 ≠ 0) :
    deriv (fun st ↦ 1 / (1 / nn ^ 2 + pe * st)) 0 = (-nn ^ 4) * pe := by
  have hder : HasDerivAt (fun st ↦ 1 / (1 / nn ^ 2 + pe * st)) _ 0 :=
    (hasDerivAt_const _ 1).fun_div (((hasDerivAt_id' _).const_mul pe).const_add (1 / nn ^ 2)) (by positivity)
  rw [hder.deriv]
  field_simp
  ring

/-- The frequency shift os = 2·b·w2/(1 + b) satisfies the resonance condition os = b·(2·w2 − os). -/
theorem brillouin_shift_satisfies_resonance (w2 b os : ℝ) (hw2 : 0 < w2) (hb : 0 < b) (eos : os = 2 * b * w2 / (1 + b)) :
    os = b * (2 * w2 - os) := by
  subst eos
  field_simp
  ring

end PhotoelasticResponseAndBrillouinFrequencyShift
